import Mathlib

/-!
# Sensitivity of resist development to a small change in dissolution rate

A resist dissolution front moves along its normal at a rate R depending only on position, so its arrival time T obeys |∇T|² = 1/R².

In the first theorem, r0 is the unperturbed local rate and r0 + b·r1 the perturbed rate, with perturbation parameter b and local rate change r1 per unit b.

In the other two, R = r0·exp(−x/w). Here x is the horizontal position toward the darker side of an exposed space, r0 is the rate at x = 0, and w is the decay length of the rate (not of the dose). Development starts at time zero on a flat top, z is the depth below it, and paths stay within z < πw/2. The arrival time, taken as given, is T = w·exp(x/w)·sin(z/w)/r0. The theorems assume r0, r1, x, z and w positive.
-/

open Real

namespace SensitivityOfResistDevelopmentToA

/-- The derivative of the inverse squared rate 1/(r0 + b·r1)², the right side of the eikonal equation, with respect to the perturbation parameter b at b = 0 is −2·r1/r0³. -/
theorem inverse_square_rate_deriv_perturbation (r0 r1 : ℝ) (hr0 : 0 < r0) (hr1 : 0 < r1) (hne : (r0 + 0 * r1) ^ 2 ≠ 0) :
    deriv (fun b ↦ 1 / (r0 + b * r1) ^ 2) 0 = (-2) * r1 / r0 ^ 3 := by
  have hder : HasDerivAt (fun b ↦ 1 / (r0 + b * r1) ^ 2) _ 0 :=
    (hasDerivAt_const _ 1).fun_div ((((hasDerivAt_id' _).mul_const r1).const_add r0).fun_pow 2) (by positivity)
  rw [hder.deriv]
  field_simp
  ring

/-- At fixed x and r0, the derivative of the rate R = r0·exp(−x/w) with respect to its decay length w is R·x/w². -/
theorem exponential_rate_deriv_decay_length (x w r0 : ℝ) (hx : 0 < x) (hw : 0 < w) (hr0 : 0 < r0) :
    deriv (fun w ↦ r0 * exp ((-x) / w)) w = r0 * exp ((-x) / w) * x / w ^ 2 := by
  have hder : HasDerivAt (fun w ↦ r0 * exp ((-x) / w)) _ w :=
    ((hasDerivAt_const _ (-x)).fun_div (hasDerivAt_id' _) (by positivity)).exp.const_mul r0
  rw [hder.deriv]
  ring

/-- At fixed x, z and r0, the derivative of the arrival time w·exp(x/w)·sin(z/w)/r0 with respect to the rate's decay length w is (exp(x/w)/r0)·[(1 − x/w)·sin(z/w) − (z/w)·cos(z/w)]. -/
theorem arrival_time_deriv_decay_length (x z w r0 : ℝ) (hx : 0 < x) (hz : 0 < z) (hw : 0 < w) (hr0 : 0 < r0) :
    deriv (fun w ↦ w * exp (x / w) * sin (z / w) / r0) w = exp (x / w) / r0 * ((1 - x / w) * sin (z / w) - z / w * cos (z / w)) := by
  have hder : HasDerivAt (fun w ↦ w * exp (x / w) * sin (z / w) / r0) _ w :=
    (((hasDerivAt_id' _).fun_mul ((hasDerivAt_const _ x).fun_div (hasDerivAt_id' _) (by positivity)).exp).fun_mul ((hasDerivAt_const _ z).fun_div (hasDerivAt_id' _) (by positivity)).sin).div_const r0
  rw [hder.deriv]
  field_simp
  ring

end SensitivityOfResistDevelopmentToA
